import Mathlib

/-!
# Gate protection by a series resistor and a secondary clamp

A resistor r joins a receiver's pad, held at fixed voltage during a discharge, to a gate that draws no steady current. A clamp from gate to ground has turn-on voltage v2 and on-resistance r2: when it carries current I, the gate voltage is v2 + r2·I. The highest permitted gate voltage is vz. The headroom hh is vz − v2, and the drop dd is the pad voltage minus vz. The gate voltage is then v2 + r2·(hh + dd)/(r + r2), and the smallest protective resistor is r2·dd/hh.

For signals below turn-on, the clamp acts as a capacitance cc in parallel with the gate capacitance cq, both charged through r by an ideal voltage source. There vs is the gate voltage, as a fraction of the step height, at time tt after a voltage step at the pad.
-/

open Real

namespace GateProtectionByASeriesResistor

/-- With the series resistance r2·dd/hh, the gate voltage equals the permitted limit v2 + hh. -/
theorem gate_voltage_at_limit_for_minimum_resistor (r2 v2 hh dd : ℝ) (hr2 : 0 < r2) (hv2 : 0 < v2) (hhh : 0 < hh) (hdd : 0 < dd) :
    v2 + r2 * (hh + dd) / (r2 * dd / hh + r2) = v2 + hh := by
  field_simp
  ring

/-- The derivative of the gate voltage with respect to the series resistance r is −r2·(hh + dd)/(r + r2)². -/
theorem deriv_gate_voltage_wrt_series_resistance (r r2 v2 hh dd : ℝ) (hr : 0 < r) (hr2 : 0 < r2) (hv2 : 0 < v2) (hhh : 0 < hh)
    (hdd : 0 < dd) :
    deriv (fun r ↦ v2 + r2 * (hh + dd) / (r + r2)) r = (-r2) * (hh + dd) / (r + r2) ^ 2 := by
  have hder : HasDerivAt (fun r ↦ v2 + r2 * (hh + dd) / (r + r2)) _ r :=
    ((hasDerivAt_const _ (r2 * (hh + dd))).fun_div ((hasDerivAt_id' _).add_const r2) (by positivity)).const_add v2
  rw [hder.deriv]
  ring

/-- At fixed r2, dd and vz, the derivative of the smallest protective resistance r2·dd/(vz − v2) with respect to the clamp's turn-on voltage v2 is r2·dd/(vz − v2)². -/
theorem deriv_minimum_resistor_wrt_turn_on_voltage (r2 v2 vz dd : ℝ) (hr2 : 0 < r2) (hv2 : 0 < v2) (hvz : 0 < vz) (hdd : 0 < dd)
    (hne : vz - v2 ≠ 0) (hne1 : (vz - v2) ^ 2 ≠ 0) :
    deriv (fun v2 ↦ r2 * dd / (vz - v2)) v2 = r2 * dd / (vz - v2) ^ 2 := by
  have hder : HasDerivAt (fun v2 ↦ r2 * dd / (vz - v2)) _ v2 :=
    (hasDerivAt_const _ (r2 * dd)).fun_div ((hasDerivAt_id' _).const_sub vz) hne
  rw [hder.deriv]
  ring

/-- For the exponential rise vs = 1 − exp(−tt/(r·(cc + cq))), with time constant r·(cc + cq), the resistor current (1 − vs)/r equals the current (cc + cq)·d(vs)/d(tt) that charges the clamp and gate capacitances, both per unit step height. -/
theorem exponential_step_response_satisfies_charging_equation (r cc cq tt vs : ℝ) (hr : 0 < r) (hcc : 0 < cc) (hcq : 0 < cq) (htt : 0 < tt)
    (evs : vs = 1 - exp ((-tt) / (r * (cc + cq)))) :
    (1 - vs) / r = (cc + cq) * deriv (fun tt ↦ 1 - exp ((-tt) / (r * (cc + cq)))) tt := by
  subst evs
  have hder : HasDerivAt (fun tt ↦ 1 - exp ((-tt) / (r * (cc + cq)))) _ tt :=
    ((hasDerivAt_id' _).fun_neg.div_const (r * (cc + cq))).exp.const_sub 1
  rw [hder.deriv]
  field_simp
  ring

end GateProtectionByASeriesResistor
